import Mathlib

/-!
# Long waves in a free elastic slab

An isotropic elastic slab with free faces and no built-in tension carries waves of wave number q along its length. hh is half its thickness, and sy is the squared angular frequency divided by the squared transverse bulk speed. Gs is the shear modulus, Ks the bulk modulus, Ms = Ks + 4Gs/3 the longitudinal modulus, and rr the ratio Gs/Ms. Ss is the stiffness of the slab in slow stretching along its length, with the faces free to move inward.

For the dilatational mode, replacing each tangent in the frequency equation by its argument gives (2q² − sy)² = 4q²(q² − rr·sy). For the flexural mode, replacing tan y by y + y³/3 gives the condition F = 0, where F = 4b²q²(1 + b²hh²/3) + (q² − b²)²(1 + a²hh²/3), a² = rr·sy − q² and b² = sy − q².
-/

open Real

namespace LongWavesInAFreeElastic

/-- The value sy = 4(1 − rr)q² satisfies the long-wave frequency equation of the dilatational mode. -/
theorem dilatational_long_wave_root (q rr : ℝ) (hq : 0 < q) (hrr : 0 < rr) :
    (2 * q ^ 2 - 4 * (1 - rr) * q ^ 2) ^ 2 - 4 * q ^ 2 * (q ^ 2 - rr * (4 * (1 - rr) * q ^ 2)) = 0 := by
  ring

/-- The flexural expression F is zero at sy = 0, whatever the thickness of the slab. -/
theorem flexural_expression_vanishes_at_zero_frequency (q hh rr : ℝ) (hq : 0 < q) (hhh : 0 < hh) (hrr : 0 < rr) :
    4 * (0 - q ^ 2) * q ^ 2 * (1 + (0 - q ^ 2) * hh ^ 2 / 3) + (2 * q ^ 2 - 0) ^ 2 * (1 + (rr * 0 - q ^ 2) * hh ^ 2 / 3) = 0 := by
  ring

/-- The derivative of the flexural expression F with respect to sy, taken at sy = 0, is −(2hh)²(1 − rr)q⁴/3, where 2hh is the full thickness. -/
theorem flexural_expression_slope_at_zero_frequency (q hh rr : ℝ) (hq : 0 < q) (hhh : 0 < hh) (hrr : 0 < rr) :
    deriv (fun sy ↦ 4 * (sy - q ^ 2) * q ^ 2 * (1 + (sy - q ^ 2) * hh ^ 2 / 3) + (2 * q ^ 2 - sy) ^ 2 * (1 + (rr * sy - q ^ 2) * hh ^ 2 / 3)) 0 = (-(2 * hh) ^ 2) * (1 - rr) * q ^ 4 / 3 := by
  have hder : HasDerivAt (fun sy ↦ 4 * (sy - q ^ 2) * q ^ 2 * (1 + (sy - q ^ 2) * hh ^ 2 / 3) + (2 * q ^ 2 - sy) ^ 2 * (1 + (rr * sy - q ^ 2) * hh ^ 2 / 3)) _ 0 :=
    (((((hasDerivAt_id' _).sub_const (q ^ 2)).const_mul 4).mul_const (q ^ 2)).fun_mul (((((hasDerivAt_id' _).sub_const (q ^ 2)).mul_const (hh ^ 2)).div_const 3).const_add 1)).fun_add ((((hasDerivAt_id' _).const_sub (2 * q ^ 2)).fun_pow 2).fun_mul ((((((hasDerivAt_id' _).const_mul rr).sub_const (q ^ 2)).mul_const (hh ^ 2)).div_const 3).const_add 1))
  rw [hder.deriv]
  ring

/-- With hh set to zero, the flexural expression F reduces to sy². -/
theorem flexural_expression_at_zero_thickness (q sy rr : ℝ) (hq : 0 < q) (hsy : 0 < sy) (hrr : 0 < rr) :
    4 * (sy - q ^ 2) * q ^ 2 * (1 + (sy - q ^ 2) * 0 ^ 2 / 3) + (2 * q ^ 2 - sy) ^ 2 * (1 + (rr * sy - q ^ 2) * 0 ^ 2 / 3) = sy ^ 2 := by
  ring

/-- The stretching stiffness in the form Ms − (Ms − 2Gs)²/Ms equals 4Gs(1 − Gs/Ms). -/
theorem stretching_stiffness_from_longitudinal_and_shear_moduli (Gs Ms : ℝ) (hGs : 0 < Gs) (hMs : 0 < Ms) :
    Ms - (Ms - 2 * Gs) ^ 2 / Ms = 4 * Gs * (1 - Gs / Ms) := by
  field_simp
  ring

/-- The stretching stiffness Ss = 4Gs(Ks + Gs/3)/(Ks + 4Gs/3) equals 4Gs(1 − Gs/Ms), with Ms written out as Ks + 4Gs/3. -/
theorem stretching_stiffness_from_bulk_and_shear_moduli (Ks Gs Ss : ℝ) (hKs : 0 < Ks) (hGs : 0 < Gs)
    (eSs : Ss = 4 * Gs * (Ks + Gs / 3) / (Ks + 4 * Gs / 3)) :
    Ss = 4 * Gs * (1 - Gs / (Ks + 4 * Gs / 3)) := by
  subst eSs
  field_simp
  ring

/-- Half the derivative of ln Ss with respect to ln Ks, at fixed Gs, is KsGs/[2(Ks + Gs/3)(Ks + 4Gs/3)]. -/
theorem half_log_log_derivative_of_stiffness_in_bulk_modulus (Ks Gs Ss : ℝ) (hKs : 0 < Ks) (hGs : 0 < Gs)
    (eSs : Ss = 4 * Gs * (Ks + Gs / 3) / (Ks + 4 * Gs / 3)) :
    Ks * deriv (fun Ks ↦ 4 * Gs * (Ks + Gs / 3) / (Ks + 4 * Gs / 3)) Ks / (2 * Ss) = Ks * Gs / (2 * (Ks + Gs / 3) * (Ks + 4 * Gs / 3)) := by
  subst eSs
  have hder : HasDerivAt (fun Ks ↦ 4 * Gs * (Ks + Gs / 3) / (Ks + 4 * Gs / 3)) _ Ks :=
    (((hasDerivAt_id' _).add_const (Gs / 3)).const_mul (4 * Gs)).fun_div ((hasDerivAt_id' _).add_const (4 * Gs / 3)) (by positivity)
  rw [hder.deriv]
  field_simp
  ring

/-- Half the derivative of ln Ss with respect to ln Gs, at fixed Ks, is 1/2 − KsGs/[2(Ks + Gs/3)(Ks + 4Gs/3)]. -/
theorem half_log_log_derivative_of_stiffness_in_shear_modulus (Ks Gs Ss : ℝ) (hKs : 0 < Ks) (hGs : 0 < Gs)
    (eSs : Ss = 4 * Gs * (Ks + Gs / 3) / (Ks + 4 * Gs / 3)) :
    Gs * deriv (fun Gs ↦ 4 * Gs * (Ks + Gs / 3) / (Ks + 4 * Gs / 3)) Gs / (2 * Ss) = 1 / 2 - Ks * Gs / (2 * (Ks + Gs / 3) * (Ks + 4 * Gs / 3)) := by
  subst eSs
  have hder : HasDerivAt (fun Gs ↦ 4 * Gs * (Ks + Gs / 3) / (Ks + 4 * Gs / 3)) _ Gs :=
    (((hasDerivAt_id' _).const_mul 4).fun_mul (((hasDerivAt_id' _).div_const 3).const_add Ks)).fun_div ((((hasDerivAt_id' _).const_mul 4).div_const 3).const_add Ks) (by positivity)
  rw [hder.deriv]
  field_simp
  ring

end LongWavesInAFreeElastic
